import Mathlib

/-!
# Transmission of a shear wave across a welded interface between two solids

Two lossless, isotropic solids with shear moduli μ₁, μ₂ and sound speeds c₁ < c₂ meet at a flat, welded interface, where displacement and stress are continuous. A plane shear wave, polarised perpendicular to the plane of incidence, arrives from side 1 at angle θ from the normal, inside the critical cone, so the normal wave numbers k₁, k₂ are real and positive. Write y1 = μ₁k₁ and y2 = μ₂k₂. The reflected and transmitted displacement amplitudes, relative to the incident one, are rr and tt; their expressions follow from the boundary conditions and are taken as premises. The transmitted share of the incident energy flux is (y2/y1)·tt². For the change of variable in the average over directions, n = c₁/c₂, v = k₂/k₁ and sv = sin²θ. A common frequency and parallel wave number give (k₂/k₁)² = (n² − sv)/(1 − sv).
-/

open Real

namespace TransmissionOfAShearWaveAcross

/-- For positive y1 and y2 and transmitted amplitude tt = 2·y1/(y1 + y2), the transmitted share of the energy flux, (y2/y1)·tt², equals 4·y1·y2/(y1 + y2)². -/
theorem transmitted_flux_share_closed_form (y1 y2 tt : ℝ) (hy1 : 0 < y1) (hy2 : 0 < y2) (ett : tt = 2 * y1 / (y1 + y2)) :
    y2 / y1 * tt ^ 2 = 4 * y1 * y2 / (y1 + y2) ^ 2 := by
  subst ett
  field_simp
  ring

/-- For positive y1 and y2 and amplitudes rr = (y1 − y2)/(y1 + y2) and tt = 2·y1/(y1 + y2), the transmitted share of the energy flux, (y2/y1)·tt², equals 1 − rr². -/
theorem transmitted_flux_share_eq_one_sub_reflected_amplitude_sq (y1 y2 rr tt : ℝ) (hy1 : 0 < y1) (hy2 : 0 < y2) (err : rr = (y1 - y2) / (y1 + y2))
    (ett : tt = 2 * y1 / (y1 + y2)) :
    y2 / y1 * tt ^ 2 = 1 - rr ^ 2 := by
  subst ett err
  field_simp
  ring

/-- For positive n and v with v² ≠ 1 and sv ≠ 1, substituting sv = 1 − (1 − n²)/(1 − v²) into (n² − sv)/(1 − sv), the expression for the squared ratio of the normal wave numbers, gives v². -/
theorem sin_sq_substitution_recovers_wave_number_ratio_sq (n v sv : ℝ) (hn : 0 < n) (hv : 0 < v) (hne : 1 - v ^ 2 ≠ 0) (hne1 : 1 - sv ≠ 0)
    (esv : sv = 1 - (1 - n ^ 2) / (1 - v ^ 2)) :
    (n ^ 2 - sv) / (1 - sv) = v ^ 2 := by
  subst esv
  grind

end TransmissionOfAShearWaveAcross
